import Mathlib

/-!
# Survival of a Si/SiGe superlattice ahead of an oxidation front

An oxidation front advances into a flat Si/SiGe superlattice of period per. Ahead of it, the layers interdiffuse as in an unbounded stack, with a coefficient dif independent of composition, depth and time. The fundamental amplitude of the composition wave decays as exp(−t/τ), with lifetime τ = per²/(4π²·dif). The survival depth is the front's depth at time τ.

A parabolic front reaches depth y = 2·lam·√(dif·t) at time t, where lam is a dimensionless constant; its arrival time is y²/(4·lam²·dif).

A front of constant speed v has survival depth v·τ, proportional to v/dif. Both v and dif are assumed to follow Arrhenius laws with constant prefactors and activation energies ev and ed, respectively; kk is the Boltzmann constant and th the absolute temperature.
-/

open Real

namespace SurvivalOfASiSigeSuperlattice

/-- For a parabolic front, the decay rate 4π²·dif/per² times the arrival time y²/(4·lam²·dif) at depth y equals π²·y²/(lam²·per²). -/
theorem parabolic_arrival_time_over_lifetime (per dif lam y : ℝ) (hper : 0 < per) (hdif : 0 < dif) (hlam : 0 < lam) (hy : 0 < y) :
    4 * π ^ 2 * dif / per ^ 2 * (y ^ 2 / (4 * lam ^ 2 * dif)) = π ^ 2 * y ^ 2 / (lam ^ 2 * per ^ 2) := by
  field_simp

/-- The logarithm of the ratio of the front speed's Arrhenius factor exp(−ev/(kk·th)) to that of interdiffusion, exp(−ed/(kk·th)), has the derivative (ev − ed)/(kk·th²) with respect to the temperature th. -/
theorem temperature_derivative_of_log_arrhenius_ratio (ev ed kk th : ℝ) (hev : 0 < ev) (hed : 0 < ed) (hkk : 0 < kk) (hth : 0 < th) :
    deriv (fun th ↦ log (exp ((-ev) / (kk * th)) / exp ((-ed) / (kk * th)))) th = (ev - ed) / (kk * th ^ 2) := by
  have hder : HasDerivAt (fun th ↦ log (exp ((-ev) / (kk * th)) / exp ((-ed) / (kk * th)))) _ th :=
    (((hasDerivAt_const _ (-ev)).fun_div ((hasDerivAt_id' _).const_mul kk) (by positivity)).exp.fun_div ((hasDerivAt_const _ (-ed)).fun_div ((hasDerivAt_id' _).const_mul kk) (by positivity)).exp (by positivity)).log (by positivity)
  rw [hder.deriv]
  field_simp
  ring

end SurvivalOfASiSigeSuperlattice
